import Mathlib

/-!
# Copper deposition through surface-bound thiolates

Thiolate groups on a copper cathode carry copper from the electrolyte to the metal. A free thiolate captures Cu²⁺ with one electron, and the loaded thiolate releases copper with a second. Both steps are irreversible, and the sites act independently.

G is the total amount of thiolate per electrode area, x the Cu²⁺ concentration at the surface and xb that in the bulk. A free site captures at the rate ka·x, a loaded one releases at the rate kb, and la = ka·x + kb. At constant x, th is the loaded fraction at time t after all sites were free. The steady turnover rate per area is vs = G·ka·kb·x/(ka·x + kb).

Where the electrode potential u varies, ka and kb are the rate constants at u = 0, and p and q are the transfer coefficients of capture and release, each times F/(RT).
-/

open Real

namespace CopperDepositionThroughSurfaceBoundThiolates

/-- The derivative of the logarithm of the steady turnover rate with respect to ln x, which is the apparent reaction order in Cu²⁺, equals the steady free fraction kb/la. -/
theorem reaction_order_in_copper_eq_free_fraction (ka kb G x la : ℝ) (hka : 0 < ka) (hkb : 0 < kb) (hG : 0 < G) (hx : 0 < x)
    (ela : la = ka * x + kb) :
    x * deriv (fun x ↦ log (G * ka * kb * x / (ka * x + kb))) x = kb / la := by
  subst ela
  have hder : HasDerivAt (fun x ↦ log (G * ka * kb * x / (ka * x + kb))) _ x :=
    (((hasDerivAt_id' _).const_mul (G * ka * kb)).fun_div (((hasDerivAt_id' _).const_mul ka).add_const kb) (by positivity)).log (by positivity)
  rw [hder.deriv]
  field_simp
  ring

/-- The derivative of the logarithm of the steady turnover rate with respect to ln ka equals the steady free fraction kb/la. -/
theorem sensitivity_to_capture_constant_eq_free_fraction (ka kb G x la : ℝ) (hka : 0 < ka) (hkb : 0 < kb) (hG : 0 < G) (hx : 0 < x)
    (ela : la = ka * x + kb) :
    ka * deriv (fun ka ↦ log (G * ka * kb * x / (ka * x + kb))) ka = kb / la := by
  subst ela
  have hder : HasDerivAt (fun ka ↦ log (G * ka * kb * x / (ka * x + kb))) _ ka :=
    (((((hasDerivAt_id' _).const_mul G).mul_const kb).mul_const x).fun_div (((hasDerivAt_id' _).mul_const x).add_const kb) (by positivity)).log (by positivity)
  rw [hder.deriv]
  field_simp
  ring

/-- The derivative of the logarithm of the steady turnover rate with respect to ln kb equals the steady loaded fraction ka·x/la. -/
theorem sensitivity_to_release_constant_eq_loaded_fraction (ka kb G x la : ℝ) (hka : 0 < ka) (hkb : 0 < kb) (hG : 0 < G) (hx : 0 < x)
    (ela : la = ka * x + kb) :
    kb * deriv (fun kb ↦ log (G * ka * kb * x / (ka * x + kb))) kb = ka * x / la := by
  subst ela
  have hder : HasDerivAt (fun kb ↦ log (G * ka * kb * x / (ka * x + kb))) _ kb :=
    ((((hasDerivAt_id' _).const_mul (G * ka)).mul_const x).fun_div ((hasDerivAt_id' _).const_add (ka * x)) (by positivity)).log (by positivity)
  rw [hder.deriv]
  field_simp
  ring

/-- With rate constants ka·exp(−p·u) and kb·exp(−q·u), the derivative of the logarithm of the steady turnover rate with respect to the potential u is minus the weighted mean of p and q. The weights are the steady free fraction for p and the steady loaded fraction for q. -/
theorem potential_slope_of_log_turnover_rate (ka kb G x u p q : ℝ) (hka : 0 < ka) (hkb : 0 < kb) (hG : 0 < G) (hx : 0 < x)
    (hu : 0 < u) (hp : 0 < p) (hq : 0 < q) :
    deriv (fun u ↦ log (G * ka * exp ((-p) * u) * kb * exp ((-q) * u) * x / (ka * exp ((-p) * u) * x + kb * exp ((-q) * u)))) u = (-(p * kb * exp ((-q) * u) + q * ka * x * exp ((-p) * u))) / (ka * x * exp ((-p) * u) + kb * exp ((-q) * u)) := by
  have hder : HasDerivAt (fun u ↦ log (G * ka * exp ((-p) * u) * kb * exp ((-q) * u) * x / (ka * exp ((-p) * u) * x + kb * exp ((-q) * u)))) _ u :=
    (((((((hasDerivAt_id' _).const_mul (-p)).exp.const_mul (G * ka)).mul_const kb).fun_mul ((hasDerivAt_id' _).const_mul (-q)).exp).mul_const x).fun_div (((((hasDerivAt_id' _).const_mul (-p)).exp.const_mul ka).mul_const x).fun_add (((hasDerivAt_id' _).const_mul (-q)).exp.const_mul kb)) (by positivity)).log (by positivity)
  rw [hder.deriv]
  field_simp
  ring

/-- The time derivative of the loaded fraction (ka·x/la)·(1 − exp(−la·t)) equals the capture term ka·x·(1 − th) minus the release term kb·th. -/
theorem loaded_fraction_satisfies_site_balance (ka kb x t la th : ℝ) (hka : 0 < ka) (hkb : 0 < kb) (hx : 0 < x) (ht : 0 < t)
    (ela : la = ka * x + kb) (eth : th = ka * x / la * (1 - exp ((-la) * t))) :
    deriv (fun t ↦ ka * x / (ka * x + kb) * (1 - exp ((-(ka * x + kb)) * t))) t = ka * x * (1 - th) - kb * th := by
  subst eth ela
  have hder : HasDerivAt (fun t ↦ ka * x / (ka * x + kb) * (1 - exp ((-(ka * x + kb)) * t))) _ t :=
    (((hasDerivAt_id' _).const_mul (-(ka * x + kb))).exp.const_sub 1).const_mul (ka * x / (ka * x + kb))
  rw [hder.deriv]
  field_simp
  ring

/-- The sum of the capture and release rates per area at time t equals twice the steady turnover rate plus a term proportional to (ka·x − kb)·exp(−la·t). -/
theorem transient_electron_uptake_rate (ka kb G x t la th vs : ℝ) (hka : 0 < ka) (hkb : 0 < kb) (hG : 0 < G) (hx : 0 < x)
    (ht : 0 < t) (ela : la = ka * x + kb) (eth : th = ka * x / la * (1 - exp ((-la) * t)))
    (evs : vs = G * ka * kb * x / (ka * x + kb)) :
    G * ka * x * (1 - th) + G * kb * th = 2 * vs + G * ka * x / la * (ka * x - kb) * exp ((-la) * t) := by
  subst evs eth ela
  field_simp
  ring

/-- The fractional difference between the steady turnover rate at the surface concentration x and that at the bulk concentration xb equals the fractional difference in concentration, 1 − x/xb, times the steady free fraction at x. -/
theorem turnover_loss_from_surface_depletion (ka kb G x xb vs : ℝ) (hka : 0 < ka) (hkb : 0 < kb) (hG : 0 < G) (hx : 0 < x)
    (hxb : 0 < xb) (evs : vs = G * ka * kb * x / (ka * x + kb)) :
    1 - vs / (G * ka * kb * xb / (ka * xb + kb)) = (1 - x / xb) * kb / (ka * x + kb) := by
  subst evs
  field_simp
  ring

end CopperDepositionThroughSurfaceBoundThiolates
